import Mathlib

/-!
# Hydrogen carrier gas and the rate of silicon growth from silane

Silicon grows from SiH₄ in H₂ at pressure p. Hydrogen atoms occupy a fraction θ of equivalent surface sites, randomly and without interacting; arriving molecules need two adjacent vacant sites. The growth rate is R = S₀F(1−θ)², with silane flux F and sticking probability S₀. Hydrogen brought by silane is neglected, so equilibrium with H₂ gives θ = √(Kp)/(1+√(Kp)), where K is the ratio of adsorption to desorption coefficients.

In the first two theorems, k is K; in the second, f is S₀F. The third uses S₀ = A·exp(−b·ea) and K = k·exp(b·q) with constant prefactors: there k is the prefactor of K, f is AF, b is 1/(k_B T) at temperature T, ea is the sticking barrier, and q is the heat of adsorption per H₂ molecule. All variables are positive.
-/

open Real

namespace HydrogenCarrierGasAndTheRate

/-- At the hydrogen coverage θ = √(kp)/(1+√(kp)), the probability (1−θ)² that two adjacent sites are vacant equals 1/(1+√(kp))². -/
theorem vacant_pair_probability_at_equilibrium_coverage (p k : ℝ) (hp : 0 < p) (hk : 0 < k) :
    (1 - √(k * p) / (1 + √(k * p))) ^ 2 = 1 / (1 + √(k * p)) ^ 2 := by
  field_simp
  ring

/-- For the growth rate R = f/(1+√(kp))² at fixed k and f, the order in hydrogen pressure, p·∂(ln R)/∂p, equals −θ, where θ = √(kp)/(1+√(kp)) is the hydrogen coverage. -/
theorem growth_order_in_hydrogen_pressure_eq_neg_coverage (p k f : ℝ) (hp : 0 < p) (hk : 0 < k) (hf : 0 < f) :
    p * deriv (fun p ↦ log (f / (1 + √(k * p)) ^ 2)) p = (-√(k * p)) / (1 + √(k * p)) := by
  have hder : HasDerivAt (fun p ↦ log (f / (1 + √(k * p)) ^ 2)) _ p :=
    ((hasDerivAt_const _ f).fun_div (((((hasDerivAt_id' _).const_mul k).sqrt (by positivity)).const_add 1).fun_pow 2) (by positivity)).log (by positivity)
  rw [hder.deriv]
  field_simp
  rw [Real.sq_sqrt (by positivity)]
  ring

/-- For the growth rate R = f·exp(−b·ea)/(1+√(Kp))² with K = k·exp(b·q), the derivative of ln R with respect to the heat of adsorption q, with the other variables fixed, equals −b·θ, where θ = √(Kp)/(1+√(Kp)) is the hydrogen coverage. -/
theorem deriv_log_growth_rate_wrt_adsorption_heat (p k b q ea f : ℝ) (hp : 0 < p) (hk : 0 < k) (hb : 0 < b) (hq : 0 < q) (hea : 0 < ea)
    (hf : 0 < f) :
    deriv (fun q ↦ log (f * exp ((-b) * ea) / (1 + √(k * exp (b * q) * p)) ^ 2)) q = (-b) * √(k * exp (b * q) * p) / (1 + √(k * exp (b * q) * p)) := by
  have hder : HasDerivAt (fun q ↦ log (f * exp ((-b) * ea) / (1 + √(k * exp (b * q) * p)) ^ 2)) _ q :=
    ((hasDerivAt_const _ (f * exp ((-b) * ea))).fun_div (((((((hasDerivAt_id' _).const_mul b).exp.const_mul k).mul_const p).sqrt (by positivity)).const_add 1).fun_pow 2) (by positivity)).log (by positivity)
  rw [hder.deriv]
  field_simp
  rw [Real.sq_sqrt (by positivity)]
  ring

end HydrogenCarrierGasAndTheRate
